import Mathlib

/-!
# Rate constants of a two-channel model of ammonia synthesis

A pair of surface sites is either empty or holds two N atoms. Channel 1 is N₂ + empty pair ⇌ 2N*, channel 2 is 2N* + 3H₂ ⇌ 2NH₃ + empty pair. The gas composition and the strain are held fixed. The rate constants are g1 (forward) and g2 (backward) for channel 1, g3 (forward) and g4 (backward) for channel 2, where forward is the direction of synthesis.

In units of kT, and relative to the empty pair with N₂ + 3H₂, y is the energy of the occupied pair with 3H₂, b1 and b2 are the saddle energies of the two channels, and d is the free energy of the empty pair with 2NH₃. All four are taken as positive. In units of a common prefactor, the rate constants are then g1 = exp(−b1), g2 = exp(y − b1), g3 = exp(y − b2) and g4 = exp(d − b2).
-/

open Real

namespace RateConstantsOfATwoChannel

/-- At the coverage (g1 + g4)/(g1 + g2 + g3 + g4), the net flux through channel 1 is (g1·g3 − g2·g4)/(g1 + g2 + g3 + g4). -/
theorem channel_one_net_flux_at_steady_coverage (g1 g2 g3 g4 : ℝ) (hg1 : 0 < g1) (hg2 : 0 < g2) (hg3 : 0 < g3) (hg4 : 0 < g4) :
    g1 - (g1 + g2) * (g1 + g4) / (g1 + g2 + g3 + g4) = (g1 * g3 - g2 * g4) / (g1 + g2 + g3 + g4) := by
  field_simp
  ring

/-- With the free energy of the synthesis set to zero (exp(−b2) as the backward rate constant of channel 2), the share of channel 1 in the sum of the four rate constants is 1/(1 + exp(b1 − b2)). -/
theorem channel_one_share_of_rate_constants_at_zero_free_energy (y b1 b2 : ℝ) (hy : 0 < y) (hb1 : 0 < b1) (hb2 : 0 < b2) :
    (exp (-b1) + exp (y - b1)) / (exp (-b1) + exp (y - b1) + exp (y - b2) + exp (-b2)) = 1 / (1 + exp (b1 - b2)) := by
  simp only [Real.exp_add, Real.exp_sub, Real.exp_neg]
  field_simp
  ring

/-- The product of the two forward rate constants divided by the product of the two backward ones is exp(−d). -/
theorem forward_backward_rate_product_ratio (y b1 b2 d : ℝ) (hy : 0 < y) (hb1 : 0 < b1) (hb2 : 0 < b2) (hd : 0 < d) :
    exp (-b1) * exp (y - b2) / (exp (y - b1) * exp (d - b2)) = exp (-d) := by
  simp only [Real.exp_add, Real.exp_sub, Real.exp_neg]
  field_simp

end RateConstantsOfATwoChannel
